import Mathlib

/-!
# Coefficients of the leading logarithms in the positronium width and hyperfine splitting

The setting is ground-state positronium, with ħ = c = 1. M is the electron mass, al the fine-structure constant α, and g stands for ln(1/α). With r the electron–positron separation and ℓ = ln(Mr), the decay amplitude a obeys da/dℓ = −w, where w = w₀ + βℓ is the short-range strength.

The theorems verify the algebra combining the following premises. A contact term Cδ(r) contributes M²αC/(4π) to w through one Coulomb exchange. Transverse photon exchange contributes −α²/2 to w₀. In the triplet (orthopositronium), C is 2πα/(3M²) from magnetic exchange plus 2πα/M² from annihilation. In the singlet (parapositronium), C = −2πα/M². The spin-independent one-loop contact strength is 6α²ℓ/M²; its effect is to multiply contact matrix elements by 1 − βg². The normalised probability density at the origin is M³α³/(8π).
-/

open Real

namespace CoefficientsOfTheLeadingLogarithmsIn

/-- In the triplet, the magnetic and annihilation contact strengths, multiplied by M²α/(4π) and added to the transverse-photon term −α²/2, give w₀ = α²/6. -/
theorem triplet_short_range_strength (M al : ℝ) (hM : 0 < M) (hal : 0 < al) :
    M ^ 2 * al / (4 * π) * (2 * π * al / (3 * M ^ 2) + 2 * π * al / M ^ 2) - al ^ 2 / 2 = al ^ 2 / 6 := by
  field_simp
  ring

/-- In the singlet, the contact strength −2πα/M², multiplied by M²α/(4π) and added to the transverse-photon term −α²/2, gives w₀ = −α². -/
theorem singlet_short_range_strength (M al : ℝ) (hM : 0 < M) (hal : 0 < al) :
    M ^ 2 * al / (4 * π) * ((-2) * π * al / M ^ 2) - al ^ 2 / 2 = -al ^ 2 := by
  field_simp
  ring

/-- The coefficient 6α²/M² of ℓ in the one-loop contact strength, multiplied by M²α/(4π), gives β = 3α³/(2π). -/
theorem one_loop_slope_of_short_range_strength (M al : ℝ) (hM : 0 < M) (hal : 0 < al) :
    M ^ 2 * al / (4 * π) * 6 * al ^ 2 / M ^ 2 = 3 * al ^ 3 / (2 * π) := by
  field_simp
  ring

/-- The triplet contact strength minus the singlet one, multiplied by the density M³α³/(8π) at the origin, equals 7Mα⁴/12, the lowest-order hyperfine splitting. -/
theorem lowest_order_hyperfine_splitting (M al : ℝ) (hM : 0 < M) (hal : 0 < al) :
    (2 * π * al / (3 * M ^ 2) + 2 * π * al / M ^ 2 + 2 * π * al / M ^ 2) * M ^ 3 * al ^ 3 / (8 * π) = 7 * M * al ^ 4 / 12 := by
  field_simp
  ring

/-- The lowest-order splitting 7Mα⁴/12 multiplied by −βg², with β = 3α³/(2π), equals −7Mα⁷g²/(8π). -/
theorem hyperfine_double_logarithm_term (M al g : ℝ) (hM : 0 < M) (hal : 0 < al) (hg : 0 < g) :
    (-7) * M * al ^ 4 / 12 * 3 * al ^ 3 / (2 * π) * g ^ 2 = (-7) * M * al ^ 7 * g ^ 2 / (8 * π) := by
  ring

end CoefficientsOfTheLeadingLogarithmsIn
